import Mathlib

/-!
# Combining histograms from runs at different temperatures

Two independent equilibrium runs (k = 1, 2) at different temperatures sample one energy function. In one energy bin with g states, run k has the observed count Hk and the expected count ak·g, so Hk/ak estimates g. The factor sk is 1 + 2τk, with τk the integrated autocorrelation time in sampling intervals. For narrow bins the variance of Hk is taken as sk·ak·g, which gives Hk/ak the inverse-variance weight ak/(sk·g). Putting the observed sk·Hk in its place gives the weight ak²/(sk·Hk), a faulty choice that biases the average.

The last theorem concerns a single run at inverse temperature β over three levels with energies 0, ε and 2ε. Their numbers of states are ga, gb and gc, their counts of independent samples na, nb and nc; y is βε and Zt the partition function.
-/

open Real

namespace CombiningHistogramsFromRunsAtDifferent

/-- If the observed counts stand in for the expected ones in the variances, the counts cancel from the numerator of the weighted mean of the two estimates H1/a1 and H2/a2. They remain in its denominator. -/
theorem weighted_mean_with_observed_count_variances (a1 a2 s1 s2 H1 H2 : ℝ) (ha1 : 0 < a1) (ha2 : 0 < a2) (hs1 : 0 < s1) (hs2 : 0 < s2)
    (hH1 : 0 < H1) (hH2 : 0 < H2) :
    (a1 ^ 2 / (s1 * H1) * (H1 / a1) + a2 ^ 2 / (s2 * H2) * (H2 / a2)) / (a1 ^ 2 / (s1 * H1) + a2 ^ 2 / (s2 * H2)) = (a1 / s1 + a2 / s2) / (a1 ^ 2 / (s1 * H1) + a2 ^ 2 / (s2 * H2)) := by
  field_simp

/-- With the weights ak/(sk·g), the unknown number of states g cancels from the weighted mean of the two single-run estimates. The mean equals the sum of the Hk/sk divided by the sum of the ak/sk. -/
theorem weighted_mean_with_expected_count_variances (a1 a2 s1 s2 H1 H2 g : ℝ) (ha1 : 0 < a1) (ha2 : 0 < a2) (hs1 : 0 < s1) (hs2 : 0 < s2)
    (hH1 : 0 < H1) (hH2 : 0 < H2) (hg : 0 < g) :
    (a1 / (s1 * g) * (H1 / a1) + a2 / (s2 * g) * (H2 / a2)) / (a1 / (s1 * g) + a2 / (s2 * g)) = (H1 / s1 + H2 / s2) / (a1 / s1 + a2 / s2) := by
  field_simp

/-- The derivative of the three-level log-likelihood (up to a constant) with respect to gb, the number of states of the middle level, is nb/gb minus the total count times exp(−y)/Zt. -/
theorem deriv_log_likelihood_middle_level (ga gb gc na nb nc y Zt : ℝ) (hga : 0 < ga) (hgb : 0 < gb) (hgc : 0 < gc) (hna : 0 < na)
    (hnb : 0 < nb) (hnc : 0 < nc) (hy : 0 < y)
    (eZt : Zt = ga + gb * exp (-y) + gc * exp ((-2) * y)) :
    deriv (fun gb ↦ na * log ga + nb * (log gb - y) + nc * (log gc - 2 * y) - (na + nb + nc) * log (ga + gb * exp (-y) + gc * exp ((-2) * y))) gb = nb / gb - (na + nb + nc) * exp (-y) / Zt := by
  subst eZt
  have hder : HasDerivAt (fun gb ↦ na * log ga + nb * (log gb - y) + nc * (log gc - 2 * y) - (na + nb + nc) * log (ga + gb * exp (-y) + gc * exp ((-2) * y))) _ gb :=
    ((((((hasDerivAt_id' _).log (by positivity)).sub_const y).const_mul nb).const_add (na * log ga)).add_const (nc * (log gc - 2 * y))).fun_sub ((((((hasDerivAt_id' _).mul_const (exp (-y))).const_add ga).add_const (gc * exp ((-2) * y))).log (by positivity)).const_mul (na + nb + nc))
  rw [hder.deriv]
  ring

end CombiningHistogramsFromRunsAtDifferent
